import Mathlib

/-!
# Interferometric particle detection: signal-to-noise ratio at quadrature and the contrast factor of a dielectric sphere

Coherent light scattered by a particle interferes with a reference in the same mode. Separately, the reference gives the mean photon count nr, known beforehand, and the particle gives the mean count ns. At relative phase φ the mean count is N = nr + ns + 2√(nr·ns) cos φ. For Poisson counts the variance is also N, so the shot-noise-limited signal-to-noise ratio is |N − nr|/√N.

The particle is a lossless, nonmagnetic dielectric sphere in a lossless, nonmagnetic host. The symbol m2 stands for m² = εₚ/εₕ > 0, the permittivity of the sphere divided by that of the host, that is, the square of the relative refractive index. In the Rayleigh limit the induced dipole is proportional to the contrast factor K = (m2 − 1)/(m2 + 2). The theorems are algebraic identities for these expressions.
-/

open Real

namespace InterferometricParticleDetectionSignalToNoise

/-- For positive counts nr and ns and relative phase φ = π/2, the excess count over the shot noise, (N − nr)/√N, equals ns/√(nr + ns). -/
theorem snr_at_quadrature (nr ns : ℝ) (hnr : 0 < nr) (hns : 0 < ns)
    (hne : √(nr + ns + 2 * √(nr * ns) * cos (π / 2)) ≠ 0) :
    (ns + 2 * √(nr * ns) * cos (π / 2)) / √(nr + ns + 2 * √(nr * ns) * cos (π / 2)) = ns / √(nr + ns) := by
  norm_num

/-- For a positive permittivity ratio m2, the contrast factor K exceeds −1/2 by exactly 3·m2/(2(m2 + 2)). -/
theorem contrast_factor_excess_over_neg_half (m2 : ℝ) (hm2 : 0 < m2) :
    (m2 - 1) / (m2 + 2) + 1 / 2 = 3 * m2 / (2 * (m2 + 2)) := by
  field_simp
  ring

/-- For a positive permittivity ratio m2, the contrast factor K falls short of 1 by exactly 3/(m2 + 2). -/
theorem contrast_factor_deficit_from_one (m2 : ℝ) (hm2 : 0 < m2) :
    1 - (m2 - 1) / (m2 + 2) = 3 / (m2 + 2) := by
  field_simp
  ring

end InterferometricParticleDetectionSignalToNoise
